import Mathlib

/-!
# Match and midband coupling of a four-finger Lange coupler

Four parallel fingers of equal width and spacing are joined alternately into two conductors, forming a lossless coupler whose modes all travel at one speed. Only neighbouring fingers couple capacitively. With Cg the ground capacitance of an outer finger and Cm that of each gap, an inner finger is assumed to have ground capacitance Cg − CgCm/(Cg + Cm).

Ze and Zo are the even- and odd-mode characteristic impedances of an isolated pair of adjacent fingers; ZE and ZO are those of the four-finger coupler. Each is the voltage to ground divided by the current in one conductor, for a wave travelling in one direction. The theorems take the expressions for ZE and ZO in terms of Ze and Zo as premises.

All ports are terminated in the same real impedance Z0, and the coupler is matched when Z0² = ZE·ZO.
-/

open Real

namespace MatchAndMidbandCouplingOfA

/-- The product ZE·ZO, which is the square of the port impedance at match, equals ZeZo(Ze + Zo)²/[(3Zo + Ze)(3Ze + Zo)]. -/
theorem matched_port_impedance_sq (Ze Zo ZE ZO : ℝ) (hZe : 0 < Ze) (hZo : 0 < Zo)
    (eZE : ZE = Ze * (Ze + Zo) / (3 * Zo + Ze)) (eZO : ZO = Zo * (Ze + Zo) / (3 * Ze + Zo)) :
    ZE * ZO = Ze * Zo * (Ze + Zo) ^ 2 / ((3 * Zo + Ze) * (3 * Ze + Zo)) := by
  subst eZO eZE
  field_simp

/-- The voltage coupling (ZE − ZO)/(ZE + ZO) of the matched coupler at quarter-wave length equals 3(Ze² − Zo²)/[3(Ze² + Zo²) + 2ZeZo]. -/
theorem midband_voltage_coupling (Ze Zo ZE ZO : ℝ) (hZe : 0 < Ze) (hZo : 0 < Zo)
    (eZE : ZE = Ze * (Ze + Zo) / (3 * Zo + Ze)) (eZO : ZO = Zo * (Ze + Zo) / (3 * Ze + Zo)) :
    (ZE - ZO) / (ZE + ZO) = 3 * (Ze ^ 2 - Zo ^ 2) / (3 * (Ze ^ 2 + Zo ^ 2) + 2 * Ze * Zo) := by
  subst eZO eZE
  field_simp
  ring

end MatchAndMidbandCouplingOfA
